import Mathlib

/-!
# Compression of air by an oblique vapour jet: drift against diffusion

In a model mercury vapour pump, a uniform jet fills the layer between the inlet face z = 0 and the foreline face z = Ls; x runs parallel to the faces. The vapour has speed us at angle th to the z axis, with components ux = us·sin th and uz = us·cos th. Trace air of number density n has the steady flux J = n·u − Ds·∇n, with u the vapour velocity and Ds a constant diffusivity. Unless sideways flow is blocked, n depends on z alone, with values n0s at the inlet and nLs at the foreline. The constant z component of J is js; zero flow means that this component vanishes, and then nLs/n0s is the compression ratio K = exp(uz·Ls/Ds) = exp(Ps·cos th), where Ps = us·Ls/Ds. A wrong attempt uses us in place of uz. All variables are taken positive.
-/

open Real

namespace CompressionOfAirByAnOblique

/-- For the profile n = n0s·exp(us·z/Ds), Ds·dn/dz equals us·n. This is the balance of the wrong attempt, with the total jet speed in the drift term. -/
theorem wrong_profile_balances_drift_at_total_speed (z us Ds n0s : ℝ) (hz : 0 < z) (hus : 0 < us) (hDs : 0 < Ds) (hn0s : 0 < n0s) :
    Ds * deriv (fun z ↦ n0s * exp (us * z / Ds)) z = us * n0s * exp (us * z / Ds) := by
  have hder : HasDerivAt (fun z ↦ n0s * exp (us * z / Ds)) _ z :=
    (((hasDerivAt_id' _).const_mul us).div_const Ds).exp.const_mul n0s
  rw [hder.deriv]
  field_simp

/-- For the wrong profile n = n0s·exp(us·z/Ds), the air flux along z, us·cos th·n − Ds·dn/dz, equals −n·us·(1 − cos th). -/
theorem wrong_profile_residual_flux (z us Ds n0s th : ℝ) (hz : 0 < z) (hus : 0 < us) (hDs : 0 < Ds) (hn0s : 0 < n0s)
    (hth : 0 < th) :
    us * cos th * n0s * exp (us * z / Ds) - Ds * deriv (fun z ↦ n0s * exp (us * z / Ds)) z = (-n0s) * exp (us * z / Ds) * us * (1 - cos th) := by
  have hder : HasDerivAt (fun z ↦ n0s * exp (us * z / Ds)) _ z :=
    (((hasDerivAt_id' _).const_mul us).div_const Ds).exp.const_mul n0s
  rw [hder.deriv]
  field_simp
  ring

/-- For the profile n = n0s·exp(us·cos th·z/Ds), the diffusive back-flux Ds·dn/dz equals the drift flux along z, us·cos th·n. -/
theorem mended_profile_has_zero_flow (z us Ds n0s th : ℝ) (hz : 0 < z) (hus : 0 < us) (hDs : 0 < Ds) (hn0s : 0 < n0s)
    (hth : 0 < th) :
    Ds * deriv (fun z ↦ n0s * exp (us * cos th * z / Ds)) z = us * cos th * n0s * exp (us * cos th * z / Ds) := by
  have hder : HasDerivAt (fun z ↦ n0s * exp (us * cos th * z / Ds)) _ z :=
    (((hasDerivAt_id' _).const_mul (us * cos th)).div_const Ds).exp.const_mul n0s
  rw [hder.deriv]
  field_simp

/-- At jet angle π/2, the compression ratio exp(Ps·cos th) equals 1. -/
theorem crosswise_jet_ratio_eq_one (Ps : ℝ) (hPs : 0 < Ps) :
    exp (Ps * cos (π / 2)) = 1 := by
  norm_num

/-- At jet angle π, the compression ratio exp(Ps·cos th) equals exp(−Ps). -/
theorem reversed_jet_ratio_eq_exp_neg (Ps : ℝ) (hPs : 0 < Ps) :
    exp (Ps * cos π) = exp (-Ps) := by
  norm_num

/-- For the relative density n = exp((ux·x + uz·z)/Ds), the profile with sideways flow blocked, the diffusive back-flux Ds·∂n/∂x equals the sideways drift flux ux·n. -/
theorem blocked_profile_has_zero_sideways_flux (z x uz ux Ds : ℝ) (hz : 0 < z) (hx : 0 < x) (huz : 0 < uz) (hux : 0 < ux) (hDs : 0 < Ds) :
    Ds * deriv (fun x ↦ exp ((ux * x + uz * z) / Ds)) x = ux * exp ((ux * x + uz * z) / Ds) := by
  have hder : HasDerivAt (fun x ↦ exp ((ux * x + uz * z) / Ds)) _ x :=
    ((((hasDerivAt_id' _).const_mul ux).add_const (uz * z)).div_const Ds).exp
  rw [hder.deriv]
  field_simp

/-- For the relative density n = exp((ux·x + uz·z)/Ds), the diffusive back-flux Ds·∂n/∂z equals the drift flux uz·n toward the foreline. -/
theorem blocked_profile_has_zero_flux_along_z (z x uz ux Ds : ℝ) (hz : 0 < z) (hx : 0 < x) (huz : 0 < uz) (hux : 0 < ux) (hDs : 0 < Ds) :
    Ds * deriv (fun z ↦ exp ((ux * x + uz * z) / Ds)) z = uz * exp ((ux * x + uz * z) / Ds) := by
  have hder : HasDerivAt (fun z ↦ exp ((ux * x + uz * z) / Ds)) _ z :=
    ((((hasDerivAt_id' _).const_mul uz).const_add (ux * x)).div_const Ds).exp
  rw [hder.deriv]
  field_simp

/-- For the profile n = js/uz + (n0s − js/uz)·exp(uz·z/Ds), the air flux along z, uz·n − Ds·dn/dz, equals js. -/
theorem finite_flow_profile_carries_constant_flux (z uz Ds n0s js : ℝ) (hz : 0 < z) (huz : 0 < uz) (hDs : 0 < Ds) (hn0s : 0 < n0s)
    (hjs : 0 < js) :
    uz * (js / uz + (n0s - js / uz) * exp (uz * z / Ds)) - Ds * deriv (fun z ↦ js / uz + (n0s - js / uz) * exp (uz * z / Ds)) z = js := by
  have hder : HasDerivAt (fun z ↦ js / uz + (n0s - js / uz) * exp (uz * z / Ds)) _ z :=
    ((((hasDerivAt_id' _).const_mul uz).div_const Ds).exp.const_mul (n0s - js / uz)).const_add (js / uz)
  rw [hder.deriv]
  field_simp
  ring

/-- With K = exp(uz·Ls/Ds) ≠ 1 and the flux js = uz·(K·n0s − nLs)/(K − 1), the finite-flow profile js/uz + (n0s − js/uz)·exp(uz·z/Ds) takes the value nLs at the foreline face z = Ls. -/
theorem finite_flow_flux_gives_foreline_density (uz Ds Ls n0s nLs : ℝ) (huz : 0 < uz) (hDs : 0 < Ds) (hLs : 0 < Ls) (hn0s : 0 < n0s)
    (hnLs : 0 < nLs) (hne : exp (uz * Ls / Ds) - 1 ≠ 0) :
    uz * (exp (uz * Ls / Ds) * n0s - nLs) / (exp (uz * Ls / Ds) - 1) / uz + (n0s - uz * (exp (uz * Ls / Ds) * n0s - nLs) / (exp (uz * Ls / Ds) - 1) / uz) * exp (uz * Ls / Ds) = nLs := by
  field_simp
  ring

end CompressionOfAirByAnOblique
